import Mathlib

/-!
# Spin annihilation in stretched ethylene: first correction from polarised C–H pairs

An unrestricted Hartree–Fock determinant with zero spin projection describes stretched ethylene. An orbital pair with overlap T has polarisation (1−T²)/2: p and q for the C=C σ and π pairs, t for one further pair, representing to first order the four C–H pairs together.

es1, es2, es3 are the elementary symmetric polynomials of p, q, t. ws0, ws1, ws2, ws3 are the weights of total spin S = 0, 1, 2, 3; their formulas are premises. m1, m2, m3 are ⟨Ŝ²⟩, ⟨Ŝ⁴⟩, ⟨Ŝ⁶⟩. The annihilator Ŝ²−2 multiplies the weights by 4, 0, 16, 100; after renormalisation ⟨Ŝ²⟩ is Xs.

Further, us = p+q, vs = p·q and Ds = 1−us+4·vs. X0s = 16·vs/Ds is the annihilated ⟨Ŝ²⟩ at t = 0 (unpolarised C–H pairs), and Cs is the coefficient of t in its first correction.
-/

open Real

namespace SpinAnnihilationInStretchedEthyleneFirst

/-- For three polarised pairs, the singlet, triplet, quintet and septet weights add up to 1. -/
theorem spin_weights_sum_to_one (p q t es1 es2 es3 ws0 ws1 ws2 ws3 : ℝ) (hp : 0 < p) (hq : 0 < q) (ht : 0 < t)
    (ees1 : es1 = p + q + t) (ees2 : es2 = p * q + p * t + q * t) (ees3 : es3 = p * q * t)
    (ews0 : ws0 = 1 - es1 + 4 * es2 / 3 - 2 * es3)
    (ews1 : ws1 = es1 - 2 * es2 + 18 * es3 / 5) (ews2 : ws2 = 2 * es2 / 3 - 2 * es3)
    (ews3 : ws3 = 2 * es3 / 5) :
    ws0 + ws1 + ws2 + ws3 = 1 := by
  subst ews3 ews2 ews1 ews0 ees3 ees2 ees1
  ring

/-- Averaging S(S+1) over the spin weights gives ⟨Ŝ²⟩ = 2·es1. -/
theorem mean_spin_squared_from_weights (p q t es1 es2 es3 ws1 ws2 ws3 m1 : ℝ) (hp : 0 < p) (hq : 0 < q) (ht : 0 < t)
    (ees1 : es1 = p + q + t) (ees2 : es2 = p * q + p * t + q * t) (ees3 : es3 = p * q * t)
    (ews1 : ws1 = es1 - 2 * es2 + 18 * es3 / 5) (ews2 : ws2 = 2 * es2 / 3 - 2 * es3)
    (ews3 : ws3 = 2 * es3 / 5) (em1 : m1 = 2 * ws1 + 6 * ws2 + 12 * ws3) :
    m1 = 2 * es1 := by
  subst em1 ews3 ews2 ews1 ees3 ees2 ees1
  ring

/-- Averaging [S(S+1)]² over the spin weights gives ⟨Ŝ⁴⟩ = 4·es1 + 16·es2. -/
theorem mean_spin_fourth_power_from_weights (p q t es1 es2 es3 ws1 ws2 ws3 m2 : ℝ) (hp : 0 < p) (hq : 0 < q) (ht : 0 < t)
    (ees1 : es1 = p + q + t) (ees2 : es2 = p * q + p * t + q * t) (ees3 : es3 = p * q * t)
    (ews1 : ws1 = es1 - 2 * es2 + 18 * es3 / 5) (ews2 : ws2 = 2 * es2 / 3 - 2 * es3)
    (ews3 : ws3 = 2 * es3 / 5) (em2 : m2 = 4 * ws1 + 36 * ws2 + 144 * ws3) :
    m2 = 4 * es1 + 16 * es2 := by
  subst em2 ews3 ews2 ews1 ees3 ees2 ees1
  ring

/-- Averaging [S(S+1)]³ over the spin weights gives ⟨Ŝ⁶⟩ = 8·es1 + 128·es2 + 288·es3. -/
theorem mean_spin_sixth_power_from_weights (p q t es1 es2 es3 ws1 ws2 ws3 m3 : ℝ) (hp : 0 < p) (hq : 0 < q) (ht : 0 < t)
    (ees1 : es1 = p + q + t) (ees2 : es2 = p * q + p * t + q * t) (ees3 : es3 = p * q * t)
    (ews1 : ws1 = es1 - 2 * es2 + 18 * es3 / 5) (ews2 : ws2 = 2 * es2 / 3 - 2 * es3)
    (ews3 : ws3 = 2 * es3 / 5) (em3 : m3 = 8 * ws1 + 216 * ws2 + 1728 * ws3) :
    m3 = 8 * es1 + 128 * es2 + 288 * es3 := by
  subst em3 ews3 ews2 ews1 ees3 ees2 ees1
  ring

/-- For three polarised pairs, the mean of S(S+1) over the renormalised weights after annihilation is (16·es2 + 72·es3)/(1 − es1 + 4·es2), provided the denominators are nonzero. -/
theorem annihilated_spin_squared_three_pairs (p q t es1 es2 es3 ws0 ws2 ws3 Xs : ℝ) (hp : 0 < p) (hq : 0 < q) (ht : 0 < t)
    (hne : 4 * ws0 + 16 * ws2 + 100 * ws3 ≠ 0) (hne1 : 1 - es1 + 4 * es2 ≠ 0)
    (ees1 : es1 = p + q + t) (ees2 : es2 = p * q + p * t + q * t) (ees3 : es3 = p * q * t)
    (ews0 : ws0 = 1 - es1 + 4 * es2 / 3 - 2 * es3) (ews2 : ws2 = 2 * es2 / 3 - 2 * es3)
    (ews3 : ws3 = 2 * es3 / 5)
    (eXs : Xs = (6 * 16 * ws2 + 12 * 100 * ws3) / (4 * ws0 + 16 * ws2 + 100 * ws3)) :
    Xs = (16 * es2 + 72 * es3) / (1 - es1 + 4 * es2) := by
  subst eXs ews3 ews2 ews0 ees3 ees2 ees1
  grind

/-- With unpolarised C–H pairs (t = 0), the singlet weight is 1 − us + 4·vs/3. -/
theorem singlet_weight_unpolarised_ch (p q us vs : ℝ) (hp : 0 < p) (hq : 0 < q) (eus : us = p + q) (evs : vs = p * q) :
    1 - (p + q + 0) + 4 * (p * q + p * 0 + q * 0) / 3 - 2 * (p * q * 0) = 1 - us + 4 * vs / 3 := by
  subst evs eus
  ring

/-- With unpolarised C–H pairs, the triplet weight is us − 2·vs. -/
theorem triplet_weight_unpolarised_ch (p q us vs : ℝ) (hp : 0 < p) (hq : 0 < q) (eus : us = p + q) (evs : vs = p * q) :
    p + q + 0 - 2 * (p * q + p * 0 + q * 0) + 18 * (p * q * 0) / 5 = us - 2 * vs := by
  subst evs eus
  ring

/-- With unpolarised C–H pairs, the quintet weight is 2·vs/3. -/
theorem quintet_weight_unpolarised_ch (p q vs : ℝ) (hp : 0 < p) (hq : 0 < q) (evs : vs = p * q) :
    2 * (p * q + p * 0 + q * 0) / 3 - 2 * (p * q * 0) = 2 * vs / 3 := by
  subst evs
  ring

/-- With unpolarised C–H pairs, the singlet weight plus four times the quintet weight equals Ds = 1 − us + 4·vs. -/
theorem singlet_plus_four_quintet_unpolarised_ch (p q us vs Ds : ℝ) (hp : 0 < p) (hq : 0 < q) (eus : us = p + q) (evs : vs = p * q)
    (eDs : Ds = 1 - us + 4 * vs) :
    1 - (p + q + 0) + 4 * (p * q + p * 0 + q * 0) / 3 - 2 * (p * q * 0) + 4 * (2 * (p * q + p * 0 + q * 0) / 3 - 2 * (p * q * 0)) = Ds := by
  subst eDs evs eus
  ring

/-- With unpolarised C–H pairs, the mean of S(S+1) over the renormalised weights after annihilation equals X0s = 16·vs/Ds, provided the denominators are nonzero. -/
theorem annihilated_spin_squared_unpolarised_ch (p q us vs Ds X0s : ℝ) (hp : 0 < p) (hq : 0 < q) (hne : Ds ≠ 0)
    (hne1 : 4 * (1 - (p + q + 0) + 4 * (p * q + p * 0 + q * 0) / 3 - 2 * (p * q * 0)) + 16 * (2 * (p * q + p * 0 + q * 0) / 3 - 2 * (p * q * 0)) + 100 * (2 * (p * q * 0) / 5) ≠ 0)
    (eus : us = p + q) (evs : vs = p * q) (eDs : Ds = 1 - us + 4 * vs)
    (eX0s : X0s = 16 * vs / Ds) :
    (6 * 16 * (2 * (p * q + p * 0 + q * 0) / 3 - 2 * (p * q * 0)) + 12 * 100 * (2 * (p * q * 0) / 5)) / (4 * (1 - (p + q + 0) + 4 * (p * q + p * 0 + q * 0) / 3 - 2 * (p * q * 0)) + 16 * (2 * (p * q + p * 0 + q * 0) / 3 - 2 * (p * q * 0)) + 100 * (2 * (p * q * 0) / 5)) = X0s := by
  subst eX0s eDs evs eus
  grind

/-- The septet weight before annihilation is 2·vs·t/5, proportional to the polarisation t of the third pair. -/
theorem septet_weight_linear_in_third_polarisation (p q t vs es3 ws3 : ℝ) (hp : 0 < p) (hq : 0 < q) (ht : 0 < t) (evs : vs = p * q)
    (ees3 : es3 = p * q * t) (ews3 : ws3 = 2 * es3 / 5) :
    ws3 = 2 * vs * t / 5 := by
  subst ews3 ees3 evs
  ring

/-- Multiply the t-derivative of the singlet weight, four times that of the quintet weight, and the septet term 10·vs each by its S(S+1) − X0s. For nonzero Ds, their sum divided by Ds equals the first-correction coefficient Cs = (16·us + 72·vs − (4·us − 1)·X0s)/Ds. -/
theorem first_correction_as_sum_over_spin_components (p q t us vs Ds X0s Cs : ℝ) (hp : 0 < p) (hq : 0 < q) (ht : 0 < t) (hne : Ds ≠ 0)
    (eus : us = p + q) (evs : vs = p * q) (eDs : Ds = 1 - us + 4 * vs)
    (eX0s : X0s = 16 * vs / Ds) (eCs : Cs = (16 * us + 72 * vs - (4 * us - 1) * X0s) / Ds) :
    (deriv (fun t ↦ 1 - (p + q + t) + 4 * (p * q + p * t + q * t) / 3 - 2 * (p * q * t)) t * (0 - X0s) + 4 * deriv (fun t ↦ 2 * (p * q + p * t + q * t) / 3 - 2 * (p * q * t)) t * (6 - X0s) + 10 * vs * (12 - X0s)) / Ds = Cs := by
  subst eCs eX0s eDs evs eus
  have hder1 : HasDerivAt (fun t ↦ 1 - (p + q + t) + 4 * (p * q + p * t + q * t) / 3 - 2 * (p * q * t)) _ t :=
    ((((hasDerivAt_id' _).const_add (p + q)).const_sub 1).fun_add ((((((hasDerivAt_id' _).const_mul p).const_add (p * q)).fun_add ((hasDerivAt_id' _).const_mul q)).const_mul 4).div_const 3)).fun_sub (((hasDerivAt_id' _).const_mul (p * q)).const_mul 2)
  have hder2 : HasDerivAt (fun t ↦ 2 * (p * q + p * t + q * t) / 3 - 2 * (p * q * t)) _ t :=
    ((((((hasDerivAt_id' _).const_mul p).const_add (p * q)).fun_add ((hasDerivAt_id' _).const_mul q)).const_mul 2).div_const 3).fun_sub (((hasDerivAt_id' _).const_mul (p * q)).const_mul 2)
  rw [hder1.deriv, hder2.deriv]
  ring

end SpinAnnihilationInStretchedEthyleneFirst
